import Mathlib

/-!
# Polynomials of periodic cells and an energy model for H on Pt(111)

A periodic cell with opposite faces identified is a product of d circles, with d = 2 for a surface cell and d = 3 for a bulk cell. Its Betti numbers are the coefficients of the polynomial (1 + t)ᵈ, where t is a formal variable, taken as real here, and the power tᵏ belongs to the k-dimensional cycles.

For an H atom on Pt(111), the model energy is E₀ + A[cos u + cos v + cos(u + v)] + B[sin u + sin v − sin(u + v)]. Here u and v are 2π times the fractional coordinates along two lattice vectors at an angle of π/3. The energy of the top site above the fcc site is q > 0, and the hcp site is set at q/2 above fcc. Then A = 2(q − q/4)/9 and B = −(q/2)/(3√3).
-/

open Real

namespace PolynomialsOfPeriodicCellsAndAn

/-- The polynomial (1 + t)² of the surface cell has the coefficients 1, 2 and 1. -/
theorem surface_cell_polynomial_expansion (t : ℝ) :
    (1 + t) ^ 2 = 1 + 2 * t + t ^ 2 := by
  ring

/-- The polynomial (1 + t)³ of the bulk cell has the coefficients 1, 3, 3 and 1. -/
theorem bulk_cell_polynomial_expansion (t : ℝ) :
    (1 + t) ^ 3 = 1 + 3 * t + 3 * t ^ 2 + t ^ 3 := by
  ring

/-- If the hcp site lies half as high above fcc as the top site, the ratio B/A of the model coefficients is −1/√3. -/
theorem coefficient_ratio_for_hcp_at_half_top_energy (q : ℝ) (hq : 0 < q) (hne : 2 * (q - q / 4) / 9 ≠ 0) :
    (-(q / 2)) / (3 * √3) / (2 * (q - q / 4) / 9) = (-1) / √3 := by
  field_simp
  ring

end PolynomialsOfPeriodicCellsAndAn
